import Mathlib

/-!
# Electron temperature in a germanium channel with an exponentially rising field

Electrons drift through a germanium channel towards the drain end at z = 0, in a field of magnitude Es·exp(z/p), with peak Es and rise length p. The flow is steady and one-dimensional, with uniform drift velocity vs and no heat conduction. The band is parabolic, and the electrons have a Maxwell distribution shifted by vs. Each electron loses energy to the lattice at the rate 3·ks·(electron temperature − lattice temperature)/(2·ts), where ks is Boltzmann's constant and ts the energy relaxation time; qs is the elementary charge.

Tsol is the excess of the electron temperature over the lattice temperature at position z for a field that extends infinitely far upstream. Tf is this excess for a field that begins at z = −d, where electrons enter at the lattice temperature. The relaxation length is r = 5·vs·ts/3, and B = 2·qs·Es/(5·ks).
-/

open Real

namespace ElectronTemperatureInAGermaniumChannel

/-- The temperature excess Tsol, which is proportional to the local field, satisfies the energy balance per electron: the thermal and pressure energy flux changes along the channel by the power received from the field minus the power lost to the lattice. -/
theorem temperature_excess_satisfies_energy_balance (z p ks vs ts qs Es Tsol : ℝ) (hp : 0 < p) (hks : 0 < ks) (hvs : 0 < vs) (hts : 0 < ts)
    (hqs : 0 < qs) (hEs : 0 < Es)
    (eTsol : Tsol = 2 * qs * Es * exp (z / p) / (5 * ks) * p * (5 * vs * ts / 3) / (p + 5 * vs * ts / 3)) :
    5 * ks * vs * deriv (fun z ↦ 2 * qs * Es * exp (z / p) / (5 * ks) * p * (5 * vs * ts / 3) / (p + 5 * vs * ts / 3)) z / 2 = qs * vs * Es * exp (z / p) - 3 * ks * Tsol / (2 * ts) := by
  subst eTsol
  have hder : HasDerivAt (fun z ↦ 2 * qs * Es * exp (z / p) / (5 * ks) * p * (5 * vs * ts / 3) / (p + 5 * vs * ts / 3)) _ z :=
    ((((((hasDerivAt_id' _).div_const p).exp.const_mul (2 * qs * Es)).div_const (5 * ks)).mul_const p).mul_const (5 * vs * ts / 3)).div_const (p + 5 * vs * ts / 3)
  rw [hder.deriv]
  field_simp
  ring

/-- The temperature excess Tf for a field that begins at z = −d satisfies the first-order relaxation equation with relaxation length r and source term B·exp(z/p). -/
theorem finite_start_excess_satisfies_relaxation_equation (z p r B d Tf : ℝ) (hp : 0 < p) (hr : 0 < r) (hB : 0 < B) (hd : 0 < d)
    (eTf : Tf = B * p * r / (p + r) * (exp (z / p) - exp ((-d) / p) * exp ((-(z + d)) / r))) :
    deriv (fun z ↦ B * p * r / (p + r) * (exp (z / p) - exp ((-d) / p) * exp ((-(z + d)) / r))) z + Tf / r = B * exp (z / p) := by
  subst eTf
  have hder : HasDerivAt (fun z ↦ B * p * r / (p + r) * (exp (z / p) - exp ((-d) / p) * exp ((-(z + d)) / r))) _ z :=
    (((hasDerivAt_id' _).div_const p).exp.fun_sub ((((hasDerivAt_id' _).add_const d).fun_neg.div_const r).exp.const_mul (exp ((-d) / p)))).const_mul (B * p * r / (p + r))
  rw [hder.deriv]
  field_simp
  ring

/-- The expression for the temperature excess Tf is zero at z = −d, where the field begins. -/
theorem finite_start_excess_vanishes_at_entry (p r B d : ℝ) (hp : 0 < p) (hr : 0 < r) (hB : 0 < B) (hd : 0 < d) :
    B * p * r / (p + r) * (exp ((-d) / p) - exp ((-d) / p) * exp ((-((-d) + d)) / r)) = 0 := by
  norm_num

end ElectronTemperatureInAGermaniumChannel
